import Mathlib

/-!
# Lateral potential harmonics in a vertical superjunction

Alternating n-type and p-type pillars, each of width w, fill the layer 0 < z < L and repeat along x, with an n pillar at 0 < x < w. The pillars are uniformly doped and fully depleted, their permittivity ep is the same everywhere, there is no sheet charge at the junctions, and the end planes z = 0 and z = L are equipotentials. Nm is the mean of the donor density in the n pillars and the acceptor density in the p pillars, and q is the elementary charge.

The potential minus its average over one lateral period is a sum of harmonics ψₖ(z)·sin(kπx/w), where k runs over the positive odd integers. The amplitude is ψₖ(z) = 4·q·Nm·w²/(π³·ep·k³) · [1 − cosh(kπ(z − L/2)/w)/cosh(kπL/(2w))].
-/

open Real

namespace LateralPotentialHarmonicsInAVertical

/-- The amplitude ψₖ of the lateral potential harmonic is zero at the end plane z = 0. -/
theorem harmonic_amplitude_zero_at_lower_end_plane (w L Nm q ep k : ℝ) (hw : 0 < w) (hL : 0 < L) (hNm : 0 < Nm) (hq : 0 < q) (hep : 0 < ep)
    (hk : 0 < k) :
    4 * q * Nm * w ^ 2 / (π ^ 3 * ep * k ^ 3) * (1 - cosh (k * π * (0 - L / 2) / w) / cosh (k * π * L / (2 * w))) = 0 := by
  simp only [Real.sinh_eq, Real.cosh_eq, Real.tanh_eq_sinh_div_cosh]
  field_simp
  ring

/-- The amplitude ψₖ of the lateral potential harmonic is zero at the end plane z = L. -/
theorem harmonic_amplitude_zero_at_upper_end_plane (w L Nm q ep k : ℝ) (hw : 0 < w) (hL : 0 < L) (hNm : 0 < Nm) (hq : 0 < q) (hep : 0 < ep)
    (hk : 0 < k) :
    4 * q * Nm * w ^ 2 / (π ^ 3 * ep * k ^ 3) * (1 - cosh (k * π * (L - L / 2) / w) / cosh (k * π * L / (2 * w))) = 0 := by
  field_simp
  ring

/-- The derivative of the amplitude ψₖ with respect to z at the end plane z = 0 is 4·q·Nm·w/(π²·ep·k²) · tanh(kπL/(2w)). -/
theorem harmonic_amplitude_deriv_at_lower_end_plane (w L Nm q ep k : ℝ) (hw : 0 < w) (hL : 0 < L) (hNm : 0 < Nm) (hq : 0 < q) (hep : 0 < ep)
    (hk : 0 < k) :
    deriv (fun z ↦ 4 * q * Nm * w ^ 2 / (π ^ 3 * ep * k ^ 3) * (1 - cosh (k * π * (z - L / 2) / w) / cosh (k * π * L / (2 * w)))) 0 = 4 * q * Nm * w / (π ^ 2 * ep * k ^ 2) * tanh (k * π * L / (2 * w)) := by
  have hder : HasDerivAt (fun z ↦ 4 * q * Nm * w ^ 2 / (π ^ 3 * ep * k ^ 3) * (1 - cosh (k * π * (z - L / 2) / w) / cosh (k * π * L / (2 * w)))) _ 0 :=
    ((((((hasDerivAt_id' _).sub_const (L / 2)).const_mul (k * π)).div_const w).cosh.div_const (cosh (k * π * L / (2 * w)))).const_sub 1).const_mul (4 * q * Nm * w ^ 2 / (π ^ 3 * ep * k ^ 3))
  rw [hder.deriv]
  simp only [Real.sinh_eq, Real.cosh_eq, Real.tanh_eq_sinh_div_cosh]
  field_simp
  ring

end LateralPotentialHarmonicsInAVertical
